import Mathlib

/-!
# Error map of a noisy three-input spin-wave majority gate

A bit is carried by the phase of a spin wave, 0 or π. A majority gate superposes three waves of equal amplitude, frequency and propagation phase, reads the phase of the sum, and launches a fresh wave with that phase. The reading is wrong with probability ep, independently of the inputs. The three inputs stand for the same bit and are wrong independently, each with probability p. The majority is then wrong with probability 3p² − 2p³, and the output with probability p′ = ep + (1 − 2·ep)(3p² − 2p³); this expression is taken as given. Counting a correct wave as +1 and a wrong one as −1, m = 1 − 2p is the mean value of an input wave, so p = (1 − m)/2. The mean value of the output, 1 − 2p′, is written f(m) in the comments.
-/

open Real

namespace ErrorMapOfANoisyThree

/-- For m > 0 and ep > 0, inserting p = (1 − m)/2 into the output error probability p′ gives the output mean 1 − 2p′ = (1 − 2·ep)(3m − m³)/2. -/
theorem output_mean_eq_cubic_in_input_mean (m ep : ℝ) (hm : 0 < m) (hep : 0 < ep) :
    1 - 2 * (ep + (1 - 2 * ep) * (3 * ((1 - m) / 2) ^ 2 - 2 * ((1 - m) / 2) ^ 3)) = (1 - 2 * ep) * (3 * m - m ^ 3) / 2 := by
  ring

/-- For m > 0, ep > 0 and ep ≠ 1/2, the output mean f(m) = (1 − 2·ep)(3m − m³)/2 differs from the input mean by f(m) − m = ((1 − 2·ep)/2)·m·(D − m²), where D = (1 − 6·ep)/(1 − 2·ep). -/
theorem change_of_mean_across_gate_factors (m ep : ℝ) (hm : 0 < m) (hep : 0 < ep) (hne : 1 - 2 * ep ≠ 0) :
    (1 - 2 * ep) * (3 * m - m ^ 3) / 2 - m = (1 - 2 * ep) / 2 * m * ((1 - 6 * ep) / (1 - 2 * ep) - m ^ 2) := by
  field_simp
  ring

end ErrorMapOfANoisyThree
